import Mathlib

/-!
# Gärtner law for photoelectrochemical etching: dark hole flux and collection efficiency

Light with absorption coefficient a enters a thick n-type semiconductor in an electrolyte, creating one electron–hole pair per absorbed photon. Transport is steady. Holes cross a surface depletion region of width w without recombination. In the field-free neutral region behind it, they have diffusion coefficient D, diffusion length L and equilibrium density q0. The distance into this region is y, and the hole density vanishes at y = 0. Every hole reaching the surface is used for dissolution.

Two results of this model are taken as given. The dark hole density is q0·(1 − exp(−y/L)). The collection efficiency, the share of photogenerated holes that reach the surface, is es = 1 − exp(−a·w)/(1 + a·L), and the light-driven etch rate is proportional to it. The parameters a, w, L, D and q0 are positive.
-/

open Real

namespace GRtnerLawForPhotoelectrochemicalEtching

/-- For the dark hole density q0·(1 − exp(−y/L)), the diffusion flux towards the surface at the depletion edge, D times the derivative of the density with respect to y at y = 0, equals D·q0/L. -/
theorem dark_hole_flux_at_depletion_edge (L D q0 : ℝ) (hL : 0 < L) (hD : 0 < D) (hq0 : 0 < q0) :
    D * deriv (fun y ↦ q0 * (1 - exp ((-y) / L))) 0 = D * q0 / L := by
  have hder : HasDerivAt (fun y ↦ q0 * (1 - exp ((-y) / L))) _ 0 :=
    (((hasDerivAt_id' _).fun_neg.div_const L).exp.const_sub 1).const_mul q0
  rw [hder.deriv]
  simp
  ring

/-- At fixed absorption coefficient and diffusion length, the derivative of the collection efficiency with respect to the depletion width w is a·exp(−a·w)/(1 + a·L). -/
theorem collection_efficiency_deriv_depletion_width (a w L : ℝ) (ha : 0 < a) (hw : 0 < w) (hL : 0 < L) :
    deriv (fun w ↦ 1 - exp ((-a) * w) / (1 + a * L)) w = a * exp ((-a) * w) / (1 + a * L) := by
  have hder : HasDerivAt (fun w ↦ 1 - exp ((-a) * w) / (1 + a * L)) _ w :=
    (((hasDerivAt_id' _).const_mul (-a)).exp.div_const (1 + a * L)).const_sub 1
  rw [hder.deriv]
  ring

/-- At fixed absorption coefficient and depletion width, the derivative of the collection efficiency with respect to the diffusion length L is a·exp(−a·w)/(1 + a·L)². -/
theorem collection_efficiency_deriv_diffusion_length (a w L : ℝ) (ha : 0 < a) (hw : 0 < w) (hL : 0 < L) :
    deriv (fun L ↦ 1 - exp ((-a) * w) / (1 + a * L)) L = a * exp ((-a) * w) / (1 + a * L) ^ 2 := by
  have hder : HasDerivAt (fun L ↦ 1 - exp ((-a) * w) / (1 + a * L)) _ L :=
    ((hasDerivAt_const _ (exp ((-a) * w))).fun_div (((hasDerivAt_id' _).const_mul a).const_add 1) (by positivity)).const_sub 1
  rw [hder.deriv]
  ring

/-- If the collection efficiency is es = 1 − exp(−a·w)/(1 + a·L) and es ≠ 1, the diffusion length is L = (exp(−a·w)/(1 − es) − 1)/a. -/
theorem diffusion_length_from_collection_efficiency (a w L es : ℝ) (ha : 0 < a) (hw : 0 < w) (hL : 0 < L) (hne : 1 - es ≠ 0)
    (ees : es = 1 - exp ((-a) * w) / (1 + a * L)) :
    (exp ((-a) * w) / (1 - es) - 1) / a = L := by
  subst ees
  field_simp
  ring

end GRtnerLawForPhotoelectrochemicalEtching
